import Mathlib

/-!
# Image charges of an ion outside a conducting plane and a conducting sphere

An adsorbed ion is a point charge q > 0 at distance d from the surface of a perfectly conducting metal. Units are SI; ep is the vacuum permittivity.

Plane: the grounded metal fills z < 0, the ion lies at z = d and its image charge −q at z = −d. rho is the distance from the surface normal through the ion; sig is the induced charge per unit area.

Sphere: the metal is an isolated sphere of radius Rs whose net charge is −q, having received the ion's electron. The ion lies at distance rr = Rs + d from the centre. One image charge, qimg = −q·Rs/rr, lies at distance Rs²/rr from the centre towards the ion; a second, qcen = −q − qimg, lies at the centre. phis is the sphere's potential; phii is the potential of both images at the ion.
-/

open Real

namespace ImageChargesOfAnIonOutside

/-- On the plane z = 0, at distance rho > 0 from the axis, the Coulomb potential of the ion is the negative of the Coulomb potential of its image charge. -/
theorem ion_and_image_potentials_cancel_on_plane (d q ep rho : ℝ) (hd : 0 < d) (hq : 0 < q) (hep : 0 < ep) (hrho : 0 < rho)
    (hne : 4 * π * ep * √(rho ^ 2 + (0 - d) ^ 2) ≠ 0)
    (hne1 : 4 * π * ep * √(rho ^ 2 + (0 + d) ^ 2) ≠ 0) :
    q / (4 * π * ep * √(rho ^ 2 + (0 - d) ^ 2)) = -((-q) / (4 * π * ep * √(rho ^ 2 + (0 + d) ^ 2))) := by
  ring

/-- For rho > 0, −ep times the z derivative at z = 0 of the combined potential of the ion and its image equals the surface charge density sig = −q·d/[2π(rho² + d²)^(3/2)]. -/
theorem induced_surface_charge_density_on_plane (d q ep rho sig : ℝ) (hd : 0 < d) (hq : 0 < q) (hep : 0 < ep) (hrho : 0 < rho)
    (hne : 4 * π * ep * √(rho ^ 2 + (0 - d) ^ 2) ≠ 0)
    (hne1 : 4 * π * ep * √(rho ^ 2 + (0 + d) ^ 2) ≠ 0)
    (esig : sig = (-q) * d / (2 * π * (√(rho ^ 2 + d ^ 2)) ^ 3)) :
    (-ep) * deriv (fun z ↦ q / (4 * π * ep * √(rho ^ 2 + (z - d) ^ 2)) + (-q) / (4 * π * ep * √(rho ^ 2 + (z + d) ^ 2))) 0 = sig := by
  subst esig
  have hder : HasDerivAt (fun z ↦ q / (4 * π * ep * √(rho ^ 2 + (z - d) ^ 2)) + (-q) / (4 * π * ep * √(rho ^ 2 + (z + d) ^ 2))) _ 0 :=
    ((hasDerivAt_const _ q).fun_div ((((((hasDerivAt_id' _).sub_const d).fun_pow 2).const_add (rho ^ 2)).sqrt (by positivity)).const_mul (4 * π * ep)) (by positivity)).fun_add ((hasDerivAt_const _ (-q)).fun_div ((((((hasDerivAt_id' _).add_const d).fun_pow 2).const_add (rho ^ 2)).sqrt (by positivity)).const_mul (4 * π * ep)) (by positivity))
  rw [hder.deriv]
  field_simp
  ring

/-- The potential phis = qcen/(4π·ep·Rs) that the central image charge produces on the sphere equals −[q/(4π·ep)]·d/(rr·Rs). -/
theorem sphere_potential_from_central_image_charge (d q ep Rs rr qimg qcen phis : ℝ) (hd : 0 < d) (hq : 0 < q) (hep : 0 < ep) (hRs : 0 < Rs)
    (err : rr = Rs + d) (eqimg : qimg = (-q) * Rs / rr) (eqcen : qcen = (-q) - qimg)
    (ephis : phis = qcen / (4 * π * ep * Rs)) :
    phis = (-q) / (4 * π * ep) * d / (rr * Rs) := by
  subst ephis eqcen eqimg err
  field_simp
  ring

/-- The Coulomb potentials of the sphere's two image charges, qimg and qcen, add up at the position of the ion to phii = −[q/(4π·ep)]·[Rs/(rr² − Rs²) + d/rr²]. -/
theorem potential_of_sphere_images_at_ion (d q ep Rs rr qimg qcen phii : ℝ) (hd : 0 < d) (hq : 0 < q) (hep : 0 < ep) (hRs : 0 < Rs)
    (hne : rr - Rs ^ 2 / rr ≠ 0) (hne1 : rr ^ 2 - Rs ^ 2 ≠ 0) (err : rr = Rs + d)
    (eqimg : qimg = (-q) * Rs / rr) (eqcen : qcen = (-q) - qimg)
    (ephii : phii = (qimg / (rr - Rs ^ 2 / rr) + qcen / rr) / (4 * π * ep)) :
    phii = (-q) / (4 * π * ep) * (Rs / (rr ^ 2 - Rs ^ 2) + d / rr ^ 2) := by
  subst ephii eqcen eqimg err
  field_simp
  ring

end ImageChargesOfAnIonOutside
